import Mathlib

/-!
# Elastic Moduli of a Porous Solid in the Differential Effective Medium Model

An isotropic, linear elastic solid with bulk modulus K and shear modulus G contains empty spherical pores, which fill a fraction φ of the total volume. The pores are added in small steps at constant total volume. Those of each step are much larger than the pores already present and far from one another, so they see a homogeneous medium with the current K and G. dK and dG are the derivatives of K and G with respect to −ln(1 − φ). For a sphere in an infinite medium that acquires a uniform stress-free strain, sa and sb are the ratios of the resulting strain inside the sphere to this stress-free strain, sa for a hydrostatic and sb for a deviatoric one. v is Poisson's ratio.
-/

open Real

namespace ElasticModuliOfAPorousSolid

/-- The expression 9KG/(3K + G) for Young's modulus equals 2G times one plus Poisson's ratio, with Poisson's ratio written as (3K − 2G)/(6K + 2G). -/
theorem young_modulus_from_bulk_and_shear_eq_from_shear_and_poisson (K G : ℝ) (hK : 0 < K) (hG : 0 < G) :
    9 * K * G / (3 * K + G) = 2 * G * (1 + (3 * K - 2 * G) / (6 * K + 2 * G)) := by
  field_simp
  ring

/-- With sa = 3K/(3K + 4G), the pore term −K/(1 − sa) equals the rate dK = −K(3K + 4G)/(4G). -/
theorem bulk_modulus_rate_from_hydrostatic_strain_ratio (K G dK sa : ℝ) (hK : 0 < K) (hG : 0 < G) (hne : 1 - sa ≠ 0)
    (edK : dK = (-K) * (3 * K + 4 * G) / (4 * G)) (esa : sa = 3 * K / (3 * K + 4 * G)) :
    (-K) / (1 - sa) = dK := by
  subst esa edK
  field_simp
  ring

/-- With sb = 6(K + 2G)/(5(3K + 4G)), the pore term −G/(1 − sb) equals the rate dG = −5G(3K + 4G)/(9K + 8G). -/
theorem shear_modulus_rate_from_deviatoric_strain_ratio (K G dG sb : ℝ) (hK : 0 < K) (hG : 0 < G) (hne : 1 - sb ≠ 0)
    (edG : dG = (-5) * G * (3 * K + 4 * G) / (9 * K + 8 * G))
    (esb : sb = 6 * (K + 2 * G) / (5 * (3 * K + 4 * G))) :
    (-G) / (1 - sb) = dG := by
  subst esb edG
  grind

/-- Given the rates dK and dG, the ratio q = G/K changes with −ln(1 − φ) at the rate 3(3 + 4q)(3 − 4q)/(4(9 + 8q)). -/
theorem rate_of_shear_to_bulk_ratio (K G dG dK : ℝ) (hK : 0 < K) (hG : 0 < G)
    (edG : dG = (-5) * G * (3 * K + 4 * G) / (9 * K + 8 * G))
    (edK : dK = (-K) * (3 * K + 4 * G) / (4 * G)) :
    deriv (fun G ↦ G / K) G * dG + deriv (fun K ↦ G / K) K * dK = 3 * (3 + 4 * (G / K)) * (3 - 4 * (G / K)) / (4 * (9 + 8 * (G / K))) := by
  subst edK edG
  have hder1 : HasDerivAt (fun G ↦ G / K) _ G :=
    (hasDerivAt_id' _).div_const K
  have hder2 : HasDerivAt (fun K ↦ G / K) _ K :=
    (hasDerivAt_const _ G).fun_div (hasDerivAt_id' _) (by positivity)
  rw [hder1.deriv, hder2.deriv]
  field_simp
  ring

/-- Given the rates dK and dG, the combination ln G − (1/3) ln(3 + 4G/K) changes with −ln(1 − φ) at the constant rate −2. -/
theorem log_combination_of_moduli_has_constant_rate (K G dG dK : ℝ) (hK : 0 < K) (hG : 0 < G)
    (edG : dG = (-5) * G * (3 * K + 4 * G) / (9 * K + 8 * G))
    (edK : dK = (-K) * (3 * K + 4 * G) / (4 * G)) :
    deriv (fun G ↦ log G - log (3 + 4 * G / K) / 3) G * dG + deriv (fun K ↦ log G - log (3 + 4 * G / K) / 3) K * dK = -2 := by
  subst edK edG
  have hder1 : HasDerivAt (fun G ↦ log G - log (3 + 4 * G / K) / 3) _ G :=
    ((hasDerivAt_id' _).log (by positivity)).fun_sub ((((((hasDerivAt_id' _).const_mul 4).div_const K).const_add 3).log (by positivity)).div_const 3)
  have hder2 : HasDerivAt (fun K ↦ log G - log (3 + 4 * G / K) / 3) _ K :=
    (((((hasDerivAt_const _ (4 * G)).fun_div (hasDerivAt_id' _) (by positivity)).const_add 3).log (by positivity)).div_const 3).const_sub (log G)
  rw [hder1.deriv, hder2.deriv]
  field_simp
  ring

/-- When the ratio of shear to bulk modulus is written as 3(1 − 2v)/(2(1 + v)), three plus four times this ratio equals 9(1 − v)/(1 + v), for positive Poisson's ratio v. -/
theorem three_add_four_mul_modulus_ratio_in_terms_of_poisson (v : ℝ) (hv : 0 < v) :
    3 + 4 * (3 * (1 - 2 * v) / (2 * (1 + v))) = 9 * (1 - v) / (1 + v) := by
  field_simp
  ring

/-- The derivative of (1 + v)²(1 − v) with respect to Poisson's ratio v is (1 + v)(1 − 3v), for positive v. -/
theorem deriv_of_poisson_factor (v : ℝ) (hv : 0 < v) :
    deriv (fun v ↦ (1 + v) ^ 2 * (1 - v)) v = (1 + v) * (1 - 3 * v) := by
  have hder : HasDerivAt (fun v ↦ (1 + v) ^ 2 * (1 - v)) _ v :=
    (((hasDerivAt_id' _).const_add 1).fun_pow 2).fun_mul ((hasDerivAt_id' _).const_sub 1)
  rw [hder.deriv]
  ring

end ElasticModuliOfAPorousSolid
